import Mathlib

/-!
# Electron transport in the base of an npn transistor at arbitrary injection level

Electrons cross the p-type base (width W) of an npn transistor. The quasi-neutral base has uniform acceptor concentration N, electron concentration n and hole concentration p = n + N. Recombination is neglected, the Einstein relation holds, and the hole current is zero unless Jh appears. In scaled units, x is the distance from the emitter edge and exp(−x) is an example of n. At the emitter edge, u = n/N and w = pn/N², which is set by the base-emitter voltage. With elementary charge q, fs is the collector current density divided by q·Da·N/W, and gs is fs times the stored electron charge per area divided by q·N·W. Da and Db are the electron and hole diffusivities, g is −dn/dx, and Jh is the magnitude of the hole current density towards the emitter, divided by q.
-/

open Real

namespace ElectronTransportInTheBaseOf

/-- For the profile n = exp(−x), the drift term in the field of zero hole current and the diffusion term add up to (2n + N)/(n + N) times the concentration gradient. -/
theorem drift_plus_diffusion_eq_enhanced_gradient_for_exp_profile (N x : ℝ) (hN : 0 < N) (hx : 0 < x) :
    exp (-x) * deriv (fun x ↦ log (exp (-x) + N)) x + deriv (fun x ↦ exp (-x)) x = (2 * exp (-x) + N) / (exp (-x) + N) * deriv (fun x ↦ exp (-x)) x := by
  have hder1 : HasDerivAt (fun x ↦ log (exp (-x) + N)) _ x :=
    ((hasDerivAt_id' _).fun_neg.exp.add_const N).log (by positivity)
  have hder2 : HasDerivAt (fun x ↦ exp (-x)) _ x :=
    (hasDerivAt_id' _).fun_neg.exp
  rw [hder1.deriv, hder2.deriv]
  field_simp
  ring

/-- The derivative of the scaled collector current 2u − log(1 + u) with respect to the injection level u is (1 + 2u)/(1 + u). -/
theorem deriv_scaled_collector_current (u : ℝ) (hu : 0 < u) :
    deriv (fun u ↦ 2 * u - log (1 + u)) u = (1 + 2 * u) / (1 + u) := by
  have hder : HasDerivAt (fun u ↦ 2 * u - log (1 + u)) _ u :=
    ((hasDerivAt_id' _).const_mul 2).fun_sub (((hasDerivAt_id' _).const_add 1).log (by positivity))
  rw [hder.deriv]
  field_simp
  ring

/-- The injection level u = (√(1 + 4w) − 1)/2 satisfies u(u + 1) = w, the equation for the carrier product at the emitter edge. -/
theorem injection_level_solves_carrier_product_equation (w : ℝ) (hw : 0 < w) :
    (√(1 + 4 * w) - 1) / 2 * ((√(1 + 4 * w) - 1) / 2 + 1) = w := by
  grind

/-- The integrand n(2n + N)/(n + N) of the stored electron charge equals 2n − N + N²/(n + N). -/
theorem stored_charge_integrand_decomposition (N n : ℝ) (hN : 0 < N) (hn : 0 < n) :
    n * (2 * n + N) / (n + N) = 2 * n - N + N ^ 2 / (n + N) := by
  field_simp
  ring

/-- For the profile n = exp(−x), the drift and diffusion terms add up to the derivative of the carrier product pn divided by the hole concentration p = n + N. -/
theorem drift_plus_diffusion_eq_deriv_pn_div_p_for_exp_profile (N x : ℝ) (hN : 0 < N) (hx : 0 < x) :
    exp (-x) * deriv (fun x ↦ log (exp (-x) + N)) x + deriv (fun x ↦ exp (-x)) x = deriv (fun x ↦ exp (-x) * (exp (-x) + N)) x / (exp (-x) + N) := by
  have hder1 : HasDerivAt (fun x ↦ log (exp (-x) + N)) _ x :=
    ((hasDerivAt_id' _).fun_neg.exp.add_const N).log (by positivity)
  have hder2 : HasDerivAt (fun x ↦ exp (-x)) _ x :=
    (hasDerivAt_id' _).fun_neg.exp
  have hder3 : HasDerivAt (fun x ↦ exp (-x) * (exp (-x) + N)) _ x :=
    (hasDerivAt_id' _).fun_neg.exp.fun_mul ((hasDerivAt_id' _).fun_neg.exp.add_const N)
  rw [hder1.deriv, hder2.deriv, hder3.deriv]
  field_simp
  ring

/-- The current function fs = 2u − log(1 + u) and the charge function gs = u² − u + log(1 + u) add up to u(1 + u). -/
theorem current_and_charge_functions_sum (u fs gs : ℝ) (hu : 0 < u) (efs : fs = 2 * u - log (1 + u))
    (egs : gs = u ^ 2 - u + log (1 + u)) :
    fs + gs = u * (1 + u) := by
  subst egs efs
  ring

/-- With a hole current in the base, the collector current density divided by q is the diffusion term Da·g enhanced by the factor 1 + n/p, plus Jh times (Da/Db)(n/p). -/
theorem collector_current_with_hole_current (n p g Jh Da Db : ℝ) (hn : 0 < n) (hp : 0 < p) (hg : 0 < g) (hJh : 0 < Jh) (hDa : 0 < Da)
    (hDb : 0 < Db) :
    -(Da * n * ((-g) / p - Jh / (Db * p)) - Da * g) = Da * (1 + n / p) * g + Da / Db * n / p * Jh := by
  ring

end ElectronTransportInTheBaseOf
